import Mathlib

/-!
# Switching temperature and Joule heating of a filament memory cell

A memory cell with a conducting filament loses its on state by one thermally activated ionic step of activation energy E1. The step has the same attempt frequency in retention and switching, and both times are judged by the same criterion. T1 is the absolute retention temperature, k1 the Boltzmann constant and L1 the natural logarithm of retention time over switching time. For switching by heat alone, the required temperature is T2 = 1/(1/T1 − k1·L1/E1). A field along the step would lower the switching barrier by w1.

The model filament has length L, constant electrical conductivity sig and constant thermal conductivity kap. A voltage V heats it uniformly, and heat leaves only through its ends, which are held at temperature Ta. At distance x from one end, the steady temperature is Ta + sig·V²/(2·kap·L²)·x·(L − x).
-/

open Real

namespace SwitchingTemperatureAndJouleHeatingOf

/-- The derivative of the switching temperature with respect to the activation energy, at fixed retention temperature and fixed time ratio, is −(T2/E1)·(T2/T1 − 1). -/
theorem deriv_switching_temperature_wrt_activation_energy (E1 T1 k1 L1 T2 : ℝ) (hE1 : 0 < E1) (hT1 : 0 < T1) (hk1 : 0 < k1) (hL1 : 0 < L1)
    (hne : 1 / T1 - k1 * L1 / E1 ≠ 0) (eT2 : T2 = 1 / (1 / T1 - k1 * L1 / E1)) :
    deriv (fun E1 ↦ 1 / (1 / T1 - k1 * L1 / E1)) E1 = (-(T2 / E1)) * (T2 / T1 - 1) := by
  subst eT2
  have hder : HasDerivAt (fun E1 ↦ 1 / (1 / T1 - k1 * L1 / E1)) _ E1 :=
    (hasDerivAt_const _ 1).fun_div (((hasDerivAt_const _ (k1 * L1)).fun_div (hasDerivAt_id' _) (by positivity)).const_sub (1 / T1)) hne
  rw [hder.deriv]
  grind

/-- If the barrier is lowered by w1 and the switching temperature is multiplied by 1 − w1/E1, the ratio of barrier to thermal energy stays the same. -/
theorem barrier_to_thermal_energy_ratio_unchanged_by_field (E1 T1 k1 L1 w1 T2 : ℝ) (hE1 : 0 < E1) (hT1 : 0 < T1) (hk1 : 0 < k1) (hL1 : 0 < L1)
    (hw1 : 0 < w1) (hne : 1 / T1 - k1 * L1 / E1 ≠ 0) (hne1 : k1 * T2 * (1 - w1 / E1) ≠ 0)
    (hne2 : k1 * T2 ≠ 0) (eT2 : T2 = 1 / (1 / T1 - k1 * L1 / E1)) :
    (E1 - w1) / (k1 * T2 * (1 - w1 / E1)) = E1 / (k1 * T2) := by
  subst eT2
  grind

/-- The barrier reduction E1·(1 − T1/T2), with which the cell would switch at the retention temperature, equals k1·T1·L1. -/
theorem barrier_reduction_for_switching_without_heating (E1 T1 k1 L1 T2 : ℝ) (hE1 : 0 < E1) (hT1 : 0 < T1) (hk1 : 0 < k1) (hL1 : 0 < L1)
    (hne : 1 / T1 - k1 * L1 / E1 ≠ 0) (hne1 : T2 ≠ 0)
    (eT2 : T2 = 1 / (1 / T1 - k1 * L1 / E1)) :
    E1 * (1 - T1 / T2) = k1 * T1 * L1 := by
  subst eT2
  field_simp
  ring

/-- At the filament end x = L, the steady temperature profile takes the value Ta. -/
theorem steady_temperature_at_filament_end (L V kap sig Ta : ℝ) (hL : 0 < L) (hV : 0 < V) (hkap : 0 < kap) (hsig : 0 < sig)
    (hTa : 0 < Ta) :
    Ta + sig * V ^ 2 / (2 * kap * L ^ 2) * L * (L - L) = Ta := by
  ring

/-- At the mid-plane x = L/2, the steady temperature profile lies above Ta by sig·V²/(8·kap). -/
theorem steady_temperature_at_filament_midplane (L V kap sig Ta : ℝ) (hL : 0 < L) (hV : 0 < V) (hkap : 0 < kap) (hsig : 0 < sig)
    (hTa : 0 < Ta) :
    Ta + sig * V ^ 2 / (2 * kap * L ^ 2) * (L / 2) * (L - L / 2) = Ta + sig * V ^ 2 / (8 * kap) := by
  field_simp
  ring

end SwitchingTemperatureAndJouleHeatingOf
